import Mathlib

/-!
# Line tension near wetting: exponential and van der Waals interface potentials

A liquid film of thickness l lies on a flat solid at liquid–vapour coexistence. Its interface potential W(l), an energy per area, vanishes for infinite thickness and has the minimum value S < 0. Slopes are small, γ is the liquid–vapour tension, and θ = √(2|S|/γ).

First-order wetting: beyond a well of zero width at l₁, W = B·exp(−(l − l₁)/ξ) with B > 0. Here Y = √(1 + B/|S|), and the line tension, with the thin film's surface as reference level, is γξθ · 2(Y − 1 − ln((1 + Y)/2)).

Critical wetting with van der Waals tails: W(l) = −p1/l² + p2/l³, where p1 and p2 are positive constants. The thin film has thickness l₀ = 3·p2/(2·p1), and v = l₀/l is its ratio to the thickness l.
-/

open Real

namespace LineTensionNearWettingExponentialAnd

/-- For the exponential potential, the line tension divided by γξθ has the derivative 2Y/(1 + Y) with respect to Y. -/
theorem deriv_scaled_line_tension_exponential_barrier (Y : ℝ) (hY : 0 < Y) :
    deriv (fun Y ↦ 2 * (Y - 1 - log ((1 + Y) / 2))) Y = 2 * Y / (1 + Y) := by
  have hder : HasDerivAt (fun Y ↦ 2 * (Y - 1 - log ((1 + Y) / 2))) _ Y :=
    (((hasDerivAt_id' _).sub_const 1).fun_sub ((((hasDerivAt_id' _).const_add 1).div_const 2).log (by positivity))).const_mul 2
  rw [hder.deriv]
  field_simp
  ring

/-- The derivative of the van der Waals potential with respect to the thickness l is zero at l = 3·p2/(2·p1). -/
theorem van_der_waals_potential_stationary_at_film_thickness (p1 p2 : ℝ) (hp1 : 0 < p1) (hp2 : 0 < p2) :
    deriv (fun l ↦ (-p1) / l ^ 2 + p2 / l ^ 3) (3 * p2 / (2 * p1)) = 0 := by
  have hder : HasDerivAt (fun l ↦ (-p1) / l ^ 2 + p2 / l ^ 3) _ (3 * p2 / (2 * p1)) :=
    ((hasDerivAt_const _ (-p1)).fun_div ((hasDerivAt_id' _).fun_pow 2) (by positivity)).fun_add ((hasDerivAt_const _ p2).fun_div ((hasDerivAt_id' _).fun_pow 3) (by positivity))
  rw [hder.deriv]
  grind

/-- At the thickness 3·p2/(2·p1), the van der Waals potential has the value −4·p1³/(27·p2²). -/
theorem van_der_waals_potential_value_at_film_thickness (p1 p2 : ℝ) (hp1 : 0 < p1) (hp2 : 0 < p2) :
    (-p1) / (3 * p2 / (2 * p1)) ^ 2 + p2 / (3 * p2 / (2 * p1)) ^ 3 = (-4) * p1 ^ 3 / (27 * p2 ^ 2) := by
  field_simp
  ring

/-- The height of the van der Waals potential above its minimum, in units of |S|, is (1 − v)²(1 + 2v). It falls short of 1 by v²(3 − 2v). -/
theorem one_sub_scaled_van_der_waals_height_above_minimum (v : ℝ) (hv : 0 < v) :
    1 - (1 - v) ^ 2 * (1 + 2 * v) = v ^ 2 * (3 - 2 * v) := by
  ring

end LineTensionNearWettingExponentialAnd
